import Mathlib

/-!
# O, Q and S branches of a diatomic Raman band: Placzek–Teller coefficients and line shifts

Consider the Stokes Raman fundamental v = 0 → 1 of a diatomic molecule in a ¹Σ state, in Placzek's polarisability theory and without centrifugal distortion. J is the initial rotational quantum number, treated as a real variable. O, Q and S lines end in J′ = J − 2, J and J + 2.

The Placzek–Teller coefficients bO, bQ and bS weight the anisotropic scattering in these lines. They are the coefficients of the Legendre polynomials P_J′(x) in P₂(x)P_J(x), where P₂ = (3x² − 1)/2:
bO = 3J(J − 1)/[2(2J − 1)(2J + 1)],
bQ = J(J + 1)/[(2J − 1)(2J + 3)],
bS = 3(J + 1)(J + 2)/[2(2J + 1)(2J + 3)].

In wavenumbers, n is the band origin, Bs the rotational constant B₀ of v = 0, and As the vibration–rotation constant αₑ, so B₁ = Bs − As.
-/

open Real

namespace OQAndSBranchesOf

/-- For nonzero denominators, the two contributions to the coefficient of P_J in x²P_J, which come from applying the Legendre recurrence twice, add up to (2J² + 2J − 1)/[(2J − 1)(2J + 3)]. -/
theorem legendre_diagonal_coefficient_of_x_squared (J : ℝ) (hne : (2 * J + 1) * (2 * J + 3) ≠ 0) (hne1 : (2 * J + 1) * (2 * J - 1) ≠ 0)
    (hne2 : (2 * J - 1) * (2 * J + 3) ≠ 0) :
    (J + 1) ^ 2 / ((2 * J + 1) * (2 * J + 3)) + J ^ 2 / ((2 * J + 1) * (2 * J - 1)) = (2 * J ^ 2 + 2 * J - 1) / ((2 * J - 1) * (2 * J + 3)) := by
  grind

/-- For a nonzero denominator, 3/2 times (2J² + 2J − 1)/[(2J − 1)(2J + 3)], the coefficient of P_J in x²P_J, minus 1/2 equals the Q-branch coefficient bQ. -/
theorem q_coefficient_from_legendre_coefficient (J bQ : ℝ) (hne : (2 * J - 1) * (2 * J + 3) ≠ 0)
    (ebQ : bQ = J * (J + 1) / ((2 * J - 1) * (2 * J + 3))) :
    3 / 2 * (2 * J ^ 2 + 2 * J - 1) / ((2 * J - 1) * (2 * J + 3)) - 1 / 2 = bQ := by
  subst ebQ
  grind

/-- For nonzero denominators, the O, Q and S coefficients of the same initial level J add up to 1. -/
theorem placzek_teller_coefficients_sum_to_one (J bO bQ bS : ℝ) (hne : 2 * (2 * J - 1) * (2 * J + 1) ≠ 0)
    (hne1 : (2 * J - 1) * (2 * J + 3) ≠ 0) (hne2 : 2 * (2 * J + 1) * (2 * J + 3) ≠ 0)
    (ebO : bO = 3 * J * (J - 1) / (2 * (2 * J - 1) * (2 * J + 1)))
    (ebQ : bQ = J * (J + 1) / ((2 * J - 1) * (2 * J + 3)))
    (ebS : bS = 3 * (J + 1) * (J + 2) / (2 * (2 * J + 1) * (2 * J + 3))) :
    bO + bQ + bS = 1 := by
  subst ebS ebQ ebO
  grind

/-- The Raman shift of the O line J → J − 2, the difference of the final and initial term values, equals n − B₁(4J − 2) − As·J(J + 1), with B₁ = Bs − As. -/
theorem o_line_shift (J n Bs As : ℝ) (hn : 0 < n) (hBs : 0 < Bs) (hAs : 0 < As) :
    n + (Bs - As) * (J - 2) * (J - 1) - Bs * J * (J + 1) = n - (Bs - As) * (4 * J - 2) - As * J * (J + 1) := by
  ring

/-- The Raman shift of the Q line J → J, the difference of the final and initial term values, equals n − As·J(J + 1). -/
theorem q_line_shift (J n Bs As : ℝ) (hn : 0 < n) (hBs : 0 < Bs) (hAs : 0 < As) :
    n + (Bs - As) * J * (J + 1) - Bs * J * (J + 1) = n - As * J * (J + 1) := by
  ring

/-- The Raman shift of the S line J → J + 2, the difference of the final and initial term values, equals n + B₁(4J + 6) − As·J(J + 1), with B₁ = Bs − As. -/
theorem s_line_shift (J n Bs As : ℝ) (hn : 0 < n) (hBs : 0 < Bs) (hAs : 0 < As) :
    n + (Bs - As) * (J + 2) * (J + 3) - Bs * J * (J + 1) = n + (Bs - As) * (4 * J + 6) - As * J * (J + 1) := by
  ring

/-- For nonzero denominators, the Q-branch coefficient bQ equals 1/4 plus 3/[4(2J − 1)(2J + 3)]. -/
theorem q_coefficient_deviation_from_one_quarter (J bQ : ℝ) (hne : (2 * J - 1) * (2 * J + 3) ≠ 0)
    (hne1 : 4 * (2 * J - 1) * (2 * J + 3) ≠ 0)
    (ebQ : bQ = J * (J + 1) / ((2 * J - 1) * (2 * J + 3))) :
    bQ = 1 / 4 + 3 / (4 * (2 * J - 1) * (2 * J + 3)) := by
  subst ebQ
  grind

/-- For nonzero denominators, the S coefficient minus the O coefficient of the same initial level J equals 3(2J² + 2J − 1)/[(2J − 1)(2J + 1)(2J + 3)]. -/
theorem s_minus_o_coefficient (J bO bS : ℝ) (hne : 2 * (2 * J - 1) * (2 * J + 1) ≠ 0)
    (hne1 : 2 * (2 * J + 1) * (2 * J + 3) ≠ 0)
    (hne2 : (2 * J - 1) * (2 * J + 1) * (2 * J + 3) ≠ 0)
    (ebO : bO = 3 * J * (J - 1) / (2 * (2 * J - 1) * (2 * J + 1)))
    (ebS : bS = 3 * (J + 1) * (J + 2) / (2 * (2 * J + 1) * (2 * J + 3))) :
    bS - bO = 3 * (2 * J ^ 2 + 2 * J - 1) / ((2 * J - 1) * (2 * J + 1) * (2 * J + 3)) := by
  subst ebS ebO
  grind

end OQAndSBranchesOf
